import Mathlib

/-!
# Direct flux of sputtered atoms onto a trench sidewall

Ions sputter atoms from the flat floor of a straight, infinitely long trench with vertical walls. The floor emits uniformly with a cosine distribution, and the atoms fly to the walls in straight lines without collisions. Only this direct flight is counted, whether or not the atoms stick.

w is the width of the floor, z the height of a wall point above the floor, and H the height of a wall. The flux density arriving at height z, divided by the flux density emitted by the floor, is (1 − z/√(z² + w²))/2. The number of atoms that one wall of height H receives per unit time and unit trench length, divided by the same emitted flux density, is (H + w − √(H² + w²))/2.
-/

open Real

namespace DirectFluxOfSputteredAtomsOnto

/-- The derivative of the relative arriving flux density with respect to the height z is −w²/(2(z² + w²)^(3/2)). -/
theorem deriv_arriving_flux_wrt_height (z w : ℝ) (hz : 0 < z) (hw : 0 < w) :
    deriv (fun z ↦ (1 - z / √(z ^ 2 + w ^ 2)) / 2) z = (-w ^ 2) / (2 * (√(z ^ 2 + w ^ 2)) ^ 3) := by
  have hder : HasDerivAt (fun z ↦ (1 - z / √(z ^ 2 + w ^ 2)) / 2) _ z :=
    (((hasDerivAt_id' _).fun_div ((((hasDerivAt_id' _).fun_pow 2).add_const (w ^ 2)).sqrt (by positivity)) (by positivity)).const_sub 1).div_const 2
  rw [hder.deriv]
  field_simp
  rw [Real.sq_sqrt (by positivity)]
  ring

/-- The derivative of the relative total received by one wall with respect to the wall height H is the relative arriving flux density at height H. -/
theorem deriv_wall_total_eq_flux_at_top (w H : ℝ) (hw : 0 < w) (hH : 0 < H) :
    deriv (fun H ↦ (H + w - √(H ^ 2 + w ^ 2)) / 2) H = (1 - H / √(H ^ 2 + w ^ 2)) / 2 := by
  have hder : HasDerivAt (fun H ↦ (H + w - √(H ^ 2 + w ^ 2)) / 2) _ H :=
    (((hasDerivAt_id' _).add_const w).fun_sub ((((hasDerivAt_id' _).fun_pow 2).add_const (w ^ 2)).sqrt (by positivity))).div_const 2
  rw [hder.deriv]
  ring

end DirectFluxOfSputteredAtomsOnto
